import Mathlib

/-!
# Vortex lattice strain from a core whose anisotropy differs from that of the London screening

Straight vortices along c obey the anisotropic London equation with penetration depths λa, λb and a Gaussian core ∝ exp(−x²/ξa²−y²/ξb²). Here Ls = √(λaλb), Xs = √(ξaξb), and ws = ln(λaξa/(λbξb)) is the mismatch between screening and core anisotropy. Bs is the mean induction, Ps the flux quantum, Ms the vacuum permeability, and bs = 2π·Xs²·Bs/Ps ≪ 1.

In area-preserving coordinates with isotropic screening, hexagonal reciprocal vectors g are stretched by exp(±u/2) along a, b. Put v = u+ws, t = Xs²g²/2 and p = cos(2φ), with φ the angle of g from a. For Ls·g ≫ 1 the energy density is Bs²(1+f/Ls²)/(2Ms), where, summing over g≠0,

f = Σ exp(−t(cosh(v)+p·sinh(v)))/(g²(cosh(u)+p·sinh(u))).

The expansion parameter eta scales u and v together. Taken as given are the shell averages ⟨p⟩=0, ⟨p²⟩=1/2 and, up to exponentially small terms, the Poisson sums Σexp(−t) = 1/bs−1 and Σt·exp(−t) = 1/bs.
-/

open Real

namespace VortexLatticeStrainFromACore

/-- With u and v scaled by eta, g² times a term of the lattice sum f has derivative −exp(−t)·p·(u + t·v) with respect to eta at eta = 0. -/
theorem lattice_term_first_order_variation (t u v p : ℝ) (ht : 0 < t) (hne : cosh (0 * u) + p * sinh (0 * u) ≠ 0) :
    deriv (fun eta ↦ exp ((-t) * (cosh (eta * v) + p * sinh (eta * v))) / (cosh (eta * u) + p * sinh (eta * u))) 0 = (-exp (-t)) * p * (u + t * v) := by
  have hder : HasDerivAt (fun eta ↦ exp ((-t) * (cosh (eta * v) + p * sinh (eta * v))) / (cosh (eta * u) + p * sinh (eta * u))) _ 0 :=
    ((((hasDerivAt_id' _).mul_const v).cosh.fun_add (((hasDerivAt_id' _).mul_const v).sinh.const_mul p)).const_mul (-t)).exp.fun_div (((hasDerivAt_id' _).mul_const u).cosh.fun_add (((hasDerivAt_id' _).mul_const u).sinh.const_mul p)) (by positivity)
  rw [hder.deriv]
  simp
  ring

/-- At the shell average p² = 1/2, the second-order expression (p² − 1/2)u² + t·p²·u·v + (t²p² − t)v²/2 of a lattice term, divided by t, equals u·v/2 + (t − 2)v²/4. -/
theorem second_order_term_at_shell_average (t u v : ℝ) (ht : 0 < t) :
    (((√(1 / 2)) ^ 2 - 1 / 2) * u ^ 2 + t * (√(1 / 2)) ^ 2 * u * v + (t ^ 2 * (√(1 / 2)) ^ 2 - t) * v ^ 2 / 2) / t = u * v / 2 + (t - 2) * v ^ 2 / 4 := by
  field_simp
  rw [Real.sq_sqrt (by positivity)]
  ring

/-- With the Poisson values 1/bs − 1 and 1/bs inserted for Σexp(−t) and Σt·exp(−t), and v = u + ws, the second-order change (Xs²/2)·Σexp(−t)[u·v/2 + (t − 2)v²/4] of f equals Xs²/(8·bs)·[u² + 2·bs·u·ws − (1 − 2·bs)·ws²]. -/
theorem second_order_energy_from_poisson_sums (bs Xs u ws : ℝ) (hbs : 0 < bs) (hXs : 0 < Xs) :
    Xs ^ 2 / 2 * ((1 / bs - 1) * u * (u + ws) / 2 + (1 / bs - 2 * (1 / bs - 1)) * (u + ws) ^ 2 / 4) = Xs ^ 2 / (8 * bs) * (u ^ 2 + 2 * bs * u * ws - (1 - 2 * bs) * ws ^ 2) := by
  field_simp
  ring

/-- The energy density contributed by the low-field mismatch term −Xs²·ws²/(8·bs) of f equals the vortex density Bs/Ps times the line-energy prefactor Ps²/(4π·Ms·Ls²) times −ws²/8. -/
theorem low_field_mismatch_energy_eq_vortex_density_mul_line_correction (Bs Ps Ls Xs Ms ws : ℝ) (hBs : 0 < Bs) (hPs : 0 < Ps) (hLs : 0 < Ls) (hXs : 0 < Xs)
    (hMs : 0 < Ms) :
    Bs ^ 2 / (2 * Ms * Ls ^ 2) * ((-Xs ^ 2) * ws ^ 2 / (8 * (2 * π * Xs ^ 2 * Bs / Ps))) = Bs / Ps * Ps ^ 2 / (4 * π * Ms * Ls ^ 2) * ((-ws ^ 2) / 8) := by
  field_simp
  ring

end VortexLatticeStrainFromACore
